import Mathlib

/-!
# Shear strain in a tensile Si(110) film

A cubic crystal film, such as Si on relaxed SiGe(110), is stretched equally in all directions of its (110) plane. Linear elasticity is assumed. The symbols p1, p2 and p3 are the elastic constants C₁₁, C₁₂ and C₄₄, all taken positive. The symbol ep is the in-plane strain, positive for tension, and en is the strain along the normal [110].

In cubic axes, exx = eyy = (en + ep)/2, ezz = ep, and the tensor shear strain (half the engineering shear) is exy = (en − ep)/2. The elastic energy density is

C₁₁(exx² + eyy² + ezz²)/2 + C₁₂(exx·eyy + eyy·ezz + ezz·exx) + 2C₄₄·exy².

Zero normal stress is taken to hold, which is the condition

(C₁₁ + C₁₂ + 2C₄₄)·en + (C₁₁ + 3C₁₂ − 2C₄₄)·ep = 0.
-/

open Real

namespace ShearStrainInATensileSi

/-- For positive strains en and ep, the derivative of the elastic energy density with respect to the normal strain en, at fixed in-plane strain ep, is [(C₁₁ + C₁₂ + 2C₄₄)·en + (C₁₁ + 3C₁₂ − 2C₄₄)·ep]/2. -/
theorem elastic_energy_deriv_normal_strain (p1 p2 p3 ep en : ℝ) (hp1 : 0 < p1) (hp2 : 0 < p2) (hp3 : 0 < p3) (hep : 0 < ep)
    (hen : 0 < en) :
    deriv (fun en ↦ p1 * (2 * ((en + ep) / 2) ^ 2 + ep ^ 2) / 2 + p2 * (((en + ep) / 2) ^ 2 + 2 * ((en + ep) / 2) * ep) + 2 * p3 * ((en - ep) / 2) ^ 2) en = ((p1 + p2 + 2 * p3) * en + (p1 + 3 * p2 - 2 * p3) * ep) / 2 := by
  have hder : HasDerivAt (fun en ↦ p1 * (2 * ((en + ep) / 2) ^ 2 + ep ^ 2) / 2 + p2 * (((en + ep) / 2) ^ 2 + 2 * ((en + ep) / 2) * ep) + 2 * p3 * ((en - ep) / 2) ^ 2) _ en :=
    (((((((((hasDerivAt_id' _).add_const ep).div_const 2).fun_pow 2).const_mul 2).add_const (ep ^ 2)).const_mul p1).div_const 2).fun_add ((((((hasDerivAt_id' _).add_const ep).div_const 2).fun_pow 2).fun_add (((((hasDerivAt_id' _).add_const ep).div_const 2).const_mul 2).mul_const ep)).const_mul p2)).fun_add (((((hasDerivAt_id' _).sub_const ep).div_const 2).fun_pow 2).const_mul (2 * p3))
  rw [hder.deriv]
  ring

/-- Inserting the normal strain at zero normal stress, en = −ep·(C₁₁ + 3C₁₂ − 2C₄₄)/(C₁₁ + C₁₂ + 2C₄₄), into the shear strain exy = (en − ep)/2 gives exy = −ep·(C₁₁ + 2C₁₂)/(C₁₁ + C₁₂ + 2C₄₄). -/
theorem shear_strain_at_zero_normal_stress (p1 p2 p3 ep : ℝ) (hp1 : 0 < p1) (hp2 : 0 < p2) (hp3 : 0 < p3) (hep : 0 < ep) :
    ((-(p1 + 3 * p2 - 2 * p3)) / (p1 + p2 + 2 * p3) * ep - ep) / 2 = (-ep) * (p1 + 2 * p2) / (p1 + p2 + 2 * p3) := by
  field_simp
  ring

end ShearStrainInATensileSi
